import Mathlib

/-!
# Temperature ceiling for the post-exposure bake of a chemically amplified resist

During a resist's bake at constant temperature, protecting groups are removed by parallel first-order Arrhenius channels: thermal (rate k1, prefactor A₀, activation energy E₀) and acid-catalysed (rate k2, prefactor A_c·H, activation energy E_c < E₀). The relative acid concentration H is constant where exposed and zero in the dark. With M the protected fraction after time t, −ln M must be at least L where exposed and at most ε in the dark; x = ε/L < 1. Put a = A₀/(A_c·H) and Λ = ln[a(1−x)/x]. For Λ > 0, these requirements limit the temperature to T_max = (E₀−E_c)/(RΛ), R being the gas constant.

In the acid-sensitivity theorem, u is H and aa is (A₀/A_c)(1/x−1), so Λ = ln(aa/u). In the threshold theorem, aa is a. The threshold value of x is xc = a/(1+a), and dl = (xc−x)/[xc(1−xc)] is the scaled distance from it.
-/

open Real

namespace TemperatureCeilingForThePostExposure

/-- The protected fraction M = exp(−(k1 + k2)t) satisfies dM/dt = −(k1 + k2)M for positive rates and times. -/
theorem protected_fraction_obeys_first_order_rate_law (k1 k2 t : ℝ) (hk1 : 0 < k1) (hk2 : 0 < k2) (ht : 0 < t) :
    deriv (fun t ↦ exp ((-(k1 + k2)) * t)) t = (-(k1 + k2)) * exp ((-(k1 + k2)) * t) := by
  have hder : HasDerivAt (fun t ↦ exp ((-(k1 + k2)) * t)) _ t :=
    ((hasDerivAt_id' _).const_mul (-(k1 + k2))).exp
  rw [hder.deriv]
  ring

/-- For positive aa and u with Λ = ln(aa/u) nonzero, the scaled temperature ceiling f = 1/Λ, as a function of the acid concentration u, satisfies u·(df/du)·Λ = f. -/
theorem acid_sensitivity_of_scaled_ceiling (aa u : ℝ) (haa : 0 < aa) (hu : 0 < u) (hne : log (aa / u) ≠ 0) :
    u * deriv (fun u ↦ 1 / log (aa / u)) u * log (aa / u) = 1 / log (aa / u) := by
  have hder : HasDerivAt (fun u ↦ 1 / log (aa / u)) _ u :=
    (hasDerivAt_const _ 1).fun_div (((hasDerivAt_const _ aa).fun_div (hasDerivAt_id' _) (by positivity)).log (by positivity)) hne
  rw [hder.deriv]
  field_simp
  ring

/-- For aa > 0, the argument aa(1 − x)/x of the logarithm Λ equals 1 at the threshold x = aa/(1 + aa). -/
theorem log_argument_eq_one_at_threshold (aa : ℝ) (haa : 0 < aa) :
    aa * (1 - aa / (1 + aa)) / (aa / (1 + aa)) = 1 := by
  field_simp
  ring

/-- With a = xc/(1 − xc) and x = xc − dl·xc(1 − xc), the argument a(1 − x)/x of the logarithm Λ equals (1 + xc·dl)/(1 − (1 − xc)dl), for positive xc and dl and nonzero denominators. -/
theorem log_argument_in_terms_of_scaled_distance (dl xc : ℝ) (hdl : 0 < dl) (hxc : 0 < xc) (hne : xc - dl * xc * (1 - xc) ≠ 0)
    (hne1 : 1 - xc ≠ 0) (hne2 : 1 - (1 - xc) * dl ≠ 0) :
    xc / (1 - xc) * (1 - (xc - dl * xc * (1 - xc))) / (xc - dl * xc * (1 - xc)) = (1 + xc * dl) / (1 - (1 - xc) * dl) := by
  field_simp
  ring

end TemperatureCeilingForThePostExposure
